import Mathlib

/-!
# Elastic constants in Born's two-constant model of the diamond lattice

Born's model describes a diamond lattice with cubic lattice constant a and harmonic nearest-neighbour forces. In cube axes, the [111] bond's stiffness matrix (minus the force-constant matrix between its atoms) has diagonal elements al (α) and off-diagonal elements be (β). The theorems assume positive α, β and a, and take as premises the elastic constants c11, c12, c44 obtained from long acoustic waves: C₁₁ = α/a, C₁₂ = (2β−α)/a, C₄₄ = (α−β²/α)/a. The ratio be/al is the internal-strain parameter ζ, which measures the relative shift of the sublattices under shear.

The normal strains are exx, eyy, ezz; tre is their sum and Pe is exx·eyy+eyy·ezz+ezz·exx. The engineering shears 2ε_yz, 2ε_zx, 2ε_xy are gx, gy, gz; gsq is the sum of their squares. Wel is the elastic energy density of the cubic continuum.
-/

open Real

namespace ElasticConstantsInBornSTwo

/-- The three elastic constants of the model satisfy the Born relation 4C₁₁(C₁₁ − C₄₄) = (C₁₁ + C₁₂)². -/
theorem born_relation (al be a c11 c12 c44 : ℝ) (hal : 0 < al) (hbe : 0 < be) (ha : 0 < a)
    (ec11 : c11 = al / a) (ec12 : c12 = (2 * be - al) / a)
    (ec44 : c44 = (al - be ^ 2 / al) / a) :
    4 * c11 * (c11 - c44) = (c11 + c12) ^ 2 := by
  subst ec44 ec12 ec11
  field_simp
  ring

/-- The ratio C₁₂/C₁₁ equals 2ζ − 1, where ζ = β/α. -/
theorem c12_over_c11_in_terms_of_internal_strain (al be a c11 c12 : ℝ) (hal : 0 < al) (hbe : 0 < be) (ha : 0 < a) (ec11 : c11 = al / a)
    (ec12 : c12 = (2 * be - al) / a) :
    c12 / c11 = 2 * be / al - 1 := by
  subst ec12 ec11
  field_simp

/-- The ratio C₄₄/C₁₁ equals 1 − ζ², where ζ = β/α. -/
theorem c44_over_c11_in_terms_of_internal_strain (al be a c11 c44 : ℝ) (hal : 0 < al) (hbe : 0 < be) (ha : 0 < a) (ec11 : c11 = al / a)
    (ec44 : c44 = (al - be ^ 2 / al) / a) :
    c44 / c11 = 1 - (be / al) ^ 2 := by
  subst ec44 ec11
  field_simp

/-- The two shear stiffnesses C₄₄ and C₁₁ − C₁₂ are related by 2C₄₄ = (1 + ζ)(C₁₁ − C₁₂). -/
theorem shear_anisotropy_in_terms_of_internal_strain (al be a c11 c12 c44 : ℝ) (hal : 0 < al) (hbe : 0 < be) (ha : 0 < a)
    (ec11 : c11 = al / a) (ec12 : c12 = (2 * be - al) / a)
    (ec44 : c44 = (al - be ^ 2 / al) / a) :
    2 * c44 = (1 + be / al) * (c11 - c12) := by
  subst ec44 ec12 ec11
  field_simp
  ring

/-- With the model's constants, the cubic elastic energy density is the sum of three terms: (C₁₁ + 2C₁₂)/6 times the squared trace of the strain, (C₁₁ − C₁₂)/6 times the sum of the squared differences of the normal strains, and C₄₄/2 times the sum of the squared engineering shears. -/
theorem elastic_energy_as_weighted_sum_of_squares (al be a exx eyy ezz gx gy gz Pe c11 c12 c44 gsq Wel tre : ℝ) (hal : 0 < al)
    (hbe : 0 < be) (ha : 0 < a) (ePe : Pe = exx * eyy + eyy * ezz + ezz * exx)
    (ec11 : c11 = al / a) (ec12 : c12 = (2 * be - al) / a)
    (ec44 : c44 = (al - be ^ 2 / al) / a) (egsq : gsq = gx ^ 2 + gy ^ 2 + gz ^ 2)
    (eWel : Wel = c11 * (exx ^ 2 + eyy ^ 2 + ezz ^ 2) / 2 + c12 * Pe + c44 * gsq / 2)
    (etre : tre = exx + eyy + ezz) :
    Wel = (c11 + 2 * c12) / 6 * tre ^ 2 + (c11 - c12) / 6 * ((exx - eyy) ^ 2 + (eyy - ezz) ^ 2 + (exx - ezz) ^ 2) + c44 * gsq / 2 := by
  subst etre eWel egsq ec44 ec12 ec11 ePe
  ring

/-- The bulk modulus (C₁₁ + 2C₁₂)/3 equals (α/(3a))(4ζ − 1). -/
theorem bulk_modulus_in_terms_of_internal_strain (al be a c11 c12 : ℝ) (hal : 0 < al) (hbe : 0 < be) (ha : 0 < a) (ec11 : c11 = al / a)
    (ec12 : c12 = (2 * be - al) / a) :
    (c11 + 2 * c12) / 3 = al / (3 * a) * (4 * be / al - 1) := by
  subst ec12 ec11
  field_simp
  ring

/-- The shear stiffness C₁₁ − C₁₂ equals (2α/a)(1 − ζ). -/
theorem c11_minus_c12_in_terms_of_internal_strain (al be a c11 c12 : ℝ) (hal : 0 < al) (hbe : 0 < be) (ha : 0 < a) (ec11 : c11 = al / a)
    (ec12 : c12 = (2 * be - al) / a) :
    c11 - c12 = 2 * al / a * (1 - be / al) := by
  subst ec12 ec11
  field_simp
  ring

end ElasticConstantsInBornSTwo
